import Mathlib

/-!
# Two-loop graph weights and the truncated β function of the N-component φ⁴ model

A real N-component field φ in 4 − ε dimensions has the interaction g₀(φ²)²/4!. The theorems treat N as a positive real number and take the following graph weights (symmetry factors times index factors, summed over graphs of one type) as given.

In the four-leg vertex function Γ₄ = g₀[1 − b·g₀B + cc·(g₀B)² + hh·g₀²J], B and J are the bubble and nested integrals. The bubbles have weight b = (N + 8)/6, the two-bubble chains cc = (N² + 6N + 20)/36, and the nested graphs hh = (5N + 22)/9. The bubble with a φ²/2 insertion has weight a = (N + 2)/6, and the two-leg sunset graph a/3.

In minimal subtraction, the renormalised coupling u has the flow function β(u) = −εu + (N + 8)u²/3 − (3N + 14)u³/3, truncated after two loops. The symbol epb denotes the value (N + 8)²/[12(3N + 14)] of ε.
-/

open Real

namespace TwoLoopGraphWeightsAndThe

/-- The total weight b of the four-leg bubbles equals the weight a of the bubble with an insertion, plus one. -/
theorem four_leg_bubble_weight_eq_insertion_bubble_weight_plus_one (N a b : ℝ) (hN : 0 < N) (ea : a = (N + 2) / 6) (eb : b = (N + 8) / 6) :
    b = a + 1 := by
  subst eb ea
  ring

/-- At ε = epb, the square of (N + 8)/3 equals 4ε(3N + 14)/3. That is, the discriminant of the truncated β(u)/u, a quadratic in u, vanishes at this value of ε. -/
theorem discriminant_of_truncated_beta_over_u_vanishes_at_epb (N epb : ℝ) (hN : 0 < N) (eepb : epb = (N + 8) ^ 2 / (12 * (3 * N + 14))) :
    ((N + 8) / 3) ^ 2 = 4 * epb * (3 * N + 14) / 3 := by
  subst eepb
  field_simp
  ring

end TwoLoopGraphWeightsAndThe
